# Generalized coordination numbers of outermost atoms on ideal fcc surfaces

Take two neighbouring fcc atoms in vacuum. Each has one neighbour, whose own coordination number (CN) is 1. The generalized coordination number (GCN) weights each neighbour by its CN divided by the bulk value 12, so here it is 1/12.

Now place a single atom in a hollow of a flat (111) surface. It touches three surface atoms, each with six neighbours in the plane, three below and the adatom above:

GCN = 3 · (6 + 3 + 1) / 12 = 30/12 = 5/2.

The same counting gives 15/2, 20/3 and 11/2 for the outermost atoms of the ideal (111), (001) and (211) surfaces. GCN is used as a geometric descriptor of adsorption trends on metals; the values here are for rigid, unrelaxed fcc crystals and involve no d-band energies.

```lean
import Mathlib

open Finset

namespace FccGeneralizedCoordination
```

## Lattice, occupation and counting

A site is an integer triple p = (x, y, z), written `p.1`, `p.2.1`, `p.2.2` in Lean. The unit of length is half the cubic lattice constant.

```lean
/-- A point of the cubic grid, in units of half the cubic lattice constant. -/
abbrev Site := ℤ × ℤ × ℤ
```

The fcc lattice consists of the triples with x + y + z even.

```lean
/-- The fcc lattice: integer points with even coordinate sum. -/
abbrev IsFcc (p : Site) : Prop := (p.1 + p.2.1 + p.2.2) % 2 = 0
```

The nearest-neighbour bonds have two components ±1 and one component 0, which makes 3 · 4 = 12 vectors.

```lean
/-- The twelve nearest-neighbour bond vectors of the fcc lattice. -/
def bonds : Finset Site :=
  {(1, 1, 0), (1, -1, 0), (-1, 1, 0), (-1, -1, 0),
   (1, 0, 1), (1, 0, -1), (-1, 0, 1), (-1, 0, -1),
   (0, 1, 1), (0, 1, -1), (0, -1, 1), (0, -1, -1)}
```

A surface with integer indices h, k, l, not all zero, is made by keeping the fcc sites with

hx + ky + lz ≤ 0.

```lean
/-- The fcc sites with `h x + k y + l z ≤ 0` are occupied. If `h`, `k`, `l` are not all zero, this
is the crystal cut along a lattice plane through the origin. -/
abbrev halfCrystal (h k l : ℤ) (p : Site) : Prop :=
  IsFcc p ∧ h * p.1 + k * p.2.1 + l * p.2.2 ≤ 0
```

An occupation S is a predicate saying which sites hold an atom. An adatom adds one site a to it.

```lean
/-- The sites occupied in `S`, together with the site `a`. -/
abbrev withAdatom (S : Site → Prop) (a : Site) (p : Site) : Prop := S p ∨ p = a
```

The coordination number counts the occupied sites among the twelve neighbours:

CN(p) = number of bonds v with p + v occupied.

```lean
/-- Coordination number: how many of the twelve neighbours of `p` are occupied. -/
def cn (S : Site → Prop) [DecidablePred S] (p : Site) : ℕ :=
  (bonds.filter fun v => S (p + v)).card
```

Next, add up the CN of those occupied neighbours:

N(p) = Σ CN(p + v), over bonds v with p + v occupied.

```lean
/-- The sum of the coordination numbers of the occupied neighbours of `p`. -/
def neighbourSum (S : Site → Prop) [DecidablePred S] (p : Site) : ℕ :=
  ∑ v ∈ bonds.filter (fun v => S (p + v)), cn S (p + v)
```

Dividing by 12 gives GCN(p) = N(p)/12, as an exact rational number. This is the GCN of a single atom, as for on-top adsorption; bridge and hollow adsorption sites are not treated.

```lean
/-- Generalized coordination number: the coordination numbers of the occupied neighbours,
summed and divided by the bulk value 12. -/
def gcn (S : Site → Prop) [DecidablePred S] (p : Site) : ℚ := (neighbourSum S p : ℚ) / 12
```

The bond list agrees with the metric definition of a neighbour. Each listed vector has even coordinate sum and squared length 2. Conversely, a² + b² + c² = 2 forces each component into {−1, 0, 1}, and `decide +kernel` checks the 27 remaining triples.

```lean
/-- Seen from an fcc site `p`, the bond vectors lead exactly to the fcc sites at squared
distance 2. -/
theorem neighbour_iff (p q : Site) (hp : IsFcc p) :
    q - p ∈ bonds ↔
      IsFcc q ∧ (q.1 - p.1) ^ 2 + (q.2.1 - p.2.1) ^ 2 + (q.2.2 - p.2.2) ^ 2 = 2 := by
  constructor
  · intro h
    have hb : ∀ v ∈ bonds, IsFcc v ∧ v.1 ^ 2 + v.2.1 ^ 2 + v.2.2 ^ 2 = 2 := by
      decide +kernel
    obtain ⟨h1, h2⟩ := hb _ h
    simp only [IsFcc, Prod.fst_sub, Prod.snd_sub] at h1
    unfold IsFcc at hp ⊢
    exact ⟨by omega, h2⟩
  · rintro ⟨_, h⟩
    -- each component of a vector of squared length 2 is -1, 0 or 1
    have bd : ∀ a b c : ℤ, a ^ 2 + b ^ 2 + c ^ 2 = 2 → a ∈ Finset.Icc (-1 : ℤ) 1 := by
      intro a b c habc
      rw [Finset.mem_Icc]
      constructor <;> nlinarith [sq_nonneg b, sq_nonneg c]
    have key : ∀ x ∈ Finset.Icc (-1 : ℤ) 1, ∀ y ∈ Finset.Icc (-1 : ℤ) 1,
        ∀ z ∈ Finset.Icc (-1 : ℤ) 1, x ^ 2 + y ^ 2 + z ^ 2 = 2 → (x, y, z) ∈ bonds := by
      decide +kernel
    exact key (q.1 - p.1) (bd _ _ _ h)
      (q.2.1 - p.2.1) (bd _ (q.1 - p.1) (q.2.2 - p.2.2) (by linarith))
      (q.2.2 - p.2.2) (bd _ (q.1 - p.1) (q.2.1 - p.2.1) (by linarith)) h
```

## When an atom counts as bulk

A subset of twelve bonds has at most twelve members.

```lean
/-- No site has more than twelve occupied neighbours. -/
theorem cn_le (S : Site → Prop) [DecidablePred S] (p : Site) : cn S p ≤ 12 := by
  have hb : bonds.card = 12 := by decide +kernel
  rw [← hb]
  exact Finset.card_filter_le _ _
```

It has exactly twelve only if no bond is missing.

```lean
/-- The coordination number is 12 exactly when all neighbouring sites are occupied. -/
theorem cn_eq_twelve_iff (S : Site → Prop) [DecidablePred S] (p : Site) :
    cn S p = 12 ↔ ∀ v ∈ bonds, S (p + v) := by
  have hb : bonds.card = 12 := by decide +kernel
  rw [cn, ← hb, Finset.card_filter_eq_iff]
```

Each term of N(p) is therefore at most 12, so N(p) ≤ 12 · CN(p), and division by 12 gives

GCN(p) ≤ CN(p).

```lean
/-- The generalized coordination number never exceeds the ordinary one. -/
theorem gcn_le_cn (S : Site → Prop) [DecidablePred S] (p : Site) :
    gcn S p ≤ cn S p := by
  have h : neighbourSum S p ≤ cn S p * 12 :=
    Finset.sum_le_card_nsmul _ _ 12 fun v _ => cn_le S (p + v)
  rw [gcn, div_le_iff₀ (by norm_num)]
  exact_mod_cast h
```

If GCN(p) = 12, then 12 ≤ CN(p) ≤ 12, so all neighbours are present and N(p) = 144. Twelve terms, none above 12, reach 144 only if each equals 12; `Finset.sum_lt_sum` supplies the contradiction otherwise. Conversely, if all neighbours of p and all neighbours of these are occupied, then N(p) = 12 · 12 and GCN(p) = 12.

```lean
/-- A site has the bulk value 12 of the generalized coordination number exactly when all its
neighbours, and all neighbours of these, are occupied. -/
theorem gcn_eq_twelve_iff (S : Site → Prop) [DecidablePred S] (p : Site) :
    gcn S p = 12 ↔ ∀ v ∈ bonds, S (p + v) ∧ ∀ w ∈ bonds, S (p + v + w) := by
  constructor
  · intro h v hv
    have h12 : (12 : ℚ) ≤ cn S p := h ▸ gcn_le_cn S p
    have hc : cn S p = 12 := le_antisymm (cn_le S p) (by exact_mod_cast h12)
    have hall := (cn_eq_twelve_iff S p).1 hc
    have hq : (neighbourSum S p : ℚ) = 144 := by
      unfold gcn at h
      linarith
    have hs : neighbourSum S p = 144 := by exact_mod_cast hq
    refine ⟨hall v hv, (cn_eq_twelve_iff S (p + v)).1 ?_⟩
    -- one undercoordinated neighbour would push the sum below 144
    by_contra hne
    have hlt : neighbourSum S p < ∑ _v ∈ bonds.filter (fun v => S (p + v)), 12 :=
      Finset.sum_lt_sum (fun u _ => cn_le S (p + u))
        ⟨v, Finset.mem_filter.2 ⟨hv, hall v hv⟩, lt_of_le_of_ne (cn_le S (p + v)) hne⟩
    rw [Finset.sum_const, smul_eq_mul] at hlt
    change _ < cn S p * 12 at hlt
    omega
  · intro h
    have hc : cn S p = 12 := (cn_eq_twelve_iff S p).2 fun v hv => (h v hv).1
    have hs : neighbourSum S p = cn S p * 12 := Finset.sum_const_nat fun v hv =>
      (cn_eq_twelve_iff S (p + v)).2 (h v (Finset.mem_filter.1 hv).1).2
    rw [gcn, hs, hc]
    norm_num
```

## One site stands for the whole layer

GCN uses only the occupation at displacements from p. If p + u is occupied in S exactly when q + u is occupied in T, for every u, then all the counts agree.

```lean
/-- Two sites that see the same occupation around them have the same generalized
coordination number. -/
theorem gcn_congr (S T : Site → Prop) [DecidablePred S] [DecidablePred T] (p q : Site)
    (h : ∀ u, S (p + u) ↔ T (q + u)) : gcn S p = gcn T q := by
  have hc : ∀ v, cn S (p + v) = cn T (q + v) := fun v =>
    congrArg Finset.card (Finset.filter_congr fun w _ => by
      rw [add_assoc, add_assoc]
      exact h (v + w))
  have hs : neighbourSum S p = neighbourSum T q :=
    Finset.sum_congr (Finset.filter_congr fun v _ => h v) fun v _ => hc v
  rw [gcn, gcn, hs]
```

Let p be an fcc site with hx + ky + lz = 0. Adding p to a displacement u changes neither the parity of its coordinate sum nor the value of the plane expression. The crystal therefore looks the same from p as from the origin.

```lean
/-- All fcc sites in the bounding plane of a cut crystal have the generalized coordination
number of the origin. -/
theorem gcn_top_layer (h k l : ℤ) (p : Site) (hp : IsFcc p)
    (h0 : h * p.1 + k * p.2.1 + l * p.2.2 = 0) :
    gcn (halfCrystal h k l) p = gcn (halfCrystal h k l) 0 := by
  refine gcn_congr _ _ _ _ fun u => ?_
  have e1 : IsFcc (p + u) ↔ IsFcc u := by
    unfold IsFcc at hp ⊢
    simp only [Prod.fst_add, Prod.snd_add]
    omega
  have e2 : h * (p + u).1 + k * (p + u).2.1 + l * (p + u).2.2
      = h * u.1 + k * u.2.1 + l * u.2.2 := by
    simp only [Prod.fst_add, Prod.snd_add]
    linear_combination h0
  rw [zero_add]
  exact and_congr e1 (by rw [e2])
```

It remains to count at the origin. On (111), six neighbours lie in the surface (CN 9) and three below (CN 12). On (001), four lie in the surface (CN 8) and four below (CN 12). On (211), the seven occupied neighbours have CN 7, 7, 9, 9, 10, 12, 12.

(111): 6 · 9 + 3 · 12 = 90, GCN = 15/2
(001): 4 · 8 + 4 · 12 = 80, GCN = 20/3
(211): 2 · 7 + 2 · 9 + 10 + 2 · 12 = 66, GCN = 11/2

Lean evaluates the three sums and carries them to every site of the bounding plane. For (211) these are the step-edge atoms; the other exposed atoms of the stepped surface lie deeper and are not covered.

```lean
/-- Every fcc site in the bounding plane has generalized coordination number 15/2 on the
(111) surface, 20/3 on the (001) surface and 11/2 on the (211) surface. -/
theorem gcn_surface_sites (p : Site) (hp : IsFcc p) :
    (p.1 + p.2.1 + p.2.2 = 0 → gcn (halfCrystal 1 1 1) p = 15 / 2) ∧
    (p.2.2 = 0 → gcn (halfCrystal 0 0 1) p = 20 / 3) ∧
    (2 * p.1 + p.2.1 + p.2.2 = 0 → gcn (halfCrystal 2 1 1) p = 11 / 2) := by
  -- the neighbour sums at the origin are finite counts
  have h111 : neighbourSum (halfCrystal 1 1 1) 0 = 90 := by decide +kernel
  have h001 : neighbourSum (halfCrystal 0 0 1) 0 = 80 := by decide +kernel
  have h211 : neighbourSum (halfCrystal 2 1 1) 0 = 66 := by decide +kernel
  refine ⟨fun h => ?_, fun h => ?_, fun h => ?_⟩
  · rw [gcn_top_layer 1 1 1 p hp (by linarith), gcn, h111]
    norm_num
  · rw [gcn_top_layer 0 0 1 p hp (by linarith), gcn, h001]
    norm_num
  · rw [gcn_top_layer 2 1 1 p hp (by linarith), gcn, h211]
    norm_num
```

Because coordinate sums are even, the next (111) layer is x + y + z = 2. Seen from an adatom a in it, a displacement u ≠ 0 leads to an atom exactly when its coordinate sum is even and at most −2. This does not depend on a, so `gcn_congr` moves the adatom to (1, 1, 0), where the sum is the 30 found at the start. Adatoms in hcp hollows are not on this lattice and are not included.

```lean
/-- A single adatom on the (111) surface, at any fcc site of the next layer
`x + y + z = 2`, has generalized coordination number 5/2. -/
theorem gcn_adatom (a : Site) (ha : IsFcc a) (h2 : a.1 + a.2.1 + a.2.2 = 2) :
    gcn (withAdatom (halfCrystal 1 1 1) a) a = 5 / 2 := by
  have hs : neighbourSum (withAdatom (halfCrystal 1 1 1) (1, 1, 0)) (1, 1, 0) = 30 := by
    decide +kernel
  -- move the adatom to (1, 1, 0)
  have ht : gcn (withAdatom (halfCrystal 1 1 1) a) a
      = gcn (withAdatom (halfCrystal 1 1 1) (1, 1, 0)) (1, 1, 0) := by
    refine gcn_congr _ _ _ _ fun u => ?_
    unfold IsFcc at ha
    simp only [withAdatom, halfCrystal, IsFcc, Prod.ext_iff, Prod.fst_add, Prod.snd_add]
    omega
  rw [ht, gcn, hs]
  norm_num

end FccGeneralizedCoordination
```

```lean
#print axioms FccGeneralizedCoordination.neighbour_iff
-- 'FccGeneralizedCoordination.neighbour_iff' depends on axioms: [propext, Classical.choice, Quot.sound]
#print axioms FccGeneralizedCoordination.gcn_eq_twelve_iff
-- 'FccGeneralizedCoordination.gcn_eq_twelve_iff' depends on axioms: [propext, Classical.choice, Quot.sound]
#print axioms FccGeneralizedCoordination.gcn_surface_sites
-- 'FccGeneralizedCoordination.gcn_surface_sites' depends on axioms: [propext, Classical.choice, Quot.sound]
#print axioms FccGeneralizedCoordination.gcn_adatom
-- 'FccGeneralizedCoordination.gcn_adatom' depends on axioms: [propext, Classical.choice, Quot.sound]
```
